import Mathlib

/-!
# Electron density in phosphorus-doped germanium limited by neutral donor–vacancy clusters

In germanium, phosphorus of total concentration C is either a free ion P⁺ (concentration d) or bound in neutral clusters of M donors and one vacancy (concentration c), so C = d + Mc. Dilute defects, Boltzmann electrons of density n and cluster equilibrium give c = SK(dn)^M, where K is the reaction constant and S the neutral vacancy concentration divided by its equilibrium value. Charge balance reads n = d + Q, with Q the concentration of other donors minus acceptors.

In the theorems, M is the number of donors per cluster, treated as real, and w = Mc/C is the clustered fraction of phosphorus. Write D = 1 + (2M − 1)w. Varying the balance about Q = 0 at fixed C and K gives two responses, taken as given here: ∂ln n/∂ln S = −w/D and ∂n/∂Q = (1 + (M − 1)w)/D.
-/

open Real

namespace ElectronDensityInPhosphorusDopedGermanium

/-- The ratio w/D = −∂ln n/∂ln S is the negative of the electron density's logarithmic response to the vacancy supply. For positive w and M and nonzero D = 1 + (2M − 1)w, its derivative with respect to the clustered fraction w at fixed M is 1/D². -/
theorem deriv_of_negated_vacancy_response_eq_inverse_square (w M : ℝ) (hw : 0 < w) (hM : 0 < M) (hne : 1 + (2 * M - 1) * w ≠ 0)
    (hne1 : (1 + (2 * M - 1) * w) ^ 2 ≠ 0) :
    deriv (fun w ↦ w / (1 + (2 * M - 1) * w)) w = 1 / (1 + (2 * M - 1) * w) ^ 2 := by
  have hder : HasDerivAt (fun w ↦ w / (1 + (2 * M - 1) * w)) _ w :=
    (hasDerivAt_id' _).fun_div (((hasDerivAt_id' _).const_mul (2 * M - 1)).const_add 1) hne
  rw [hder.deriv]
  ring

/-- For positive w and M and nonzero D = 1 + (2M − 1)w, the expression (1 + (M − 1)w)/D for the slope ∂n/∂Q of the electron density with net background doping equals 1/2 + (1 − w)/(2D), where 1 − w is the fraction of phosphorus present as free ions. -/
theorem background_doping_slope_eq_half_plus_free_fraction_term (w M : ℝ) (hw : 0 < w) (hM : 0 < M) (hne : 1 + (2 * M - 1) * w ≠ 0)
    (hne1 : 2 * (1 + (2 * M - 1) * w) ≠ 0) :
    (1 + (M - 1) * w) / (1 + (2 * M - 1) * w) = 1 / 2 + (1 - w) / (2 * (1 + (2 * M - 1) * w)) := by
  grind

end ElectronDensityInPhosphorusDopedGermanium
